import Mathlib

/-!
# Transfer curve and square noise margin of a three-piece inverter

The static transfer curve of an inverter is modelled by three straight pieces. The output equals the supply voltage Vs at low input and 0 at high input, and a segment of slope −G, with G > 1, joins the two levels through the point (Vs/2, Vs/2). The input voltage is x. The segment reaches Vs at the lower corner input Vs/2·(1 − 1/G) and 0 at the upper corner input Vs/2·(1 + 1/G).

Two such inverters form a loop. Drawn in one plane, the curve y = f(x) and its mirror image x = f(y) enclose two lobes. A square with sides parallel to the axes lies in the upper left lobe, and P is the x-coordinate of its left edge.
-/

open Real

namespace TransferCurveAndSquareNoiseMargin

/-- The output on the sloping segment through (Vs/2, Vs/2) equals G times the difference between the upper corner input and the input x. -/
theorem sloping_segment_eq_slope_form_from_upper_corner (x G Vs : ℝ) (hx : 0 < x) (hG : 0 < G) (hVs : 0 < Vs) :
    Vs / 2 - G * (x - Vs / 2) = G * (Vs / 2 * (1 + 1 / G) - x) := by
  field_simp
  ring

/-- The upper bound on the side of the square, formed from the conditions that the two sloping segments set on its lower left and upper right corners, equals the lower corner input minus (1 − 1/G)·P. -/
theorem square_side_bound_eq_lower_corner_sub (G Vs P : ℝ) (hG : 0 < G) (hVs : 0 < Vs) (hP : 0 < P) :
    (G * (Vs / 2 * (1 + 1 / G) - P) - (Vs / 2 * (1 + 1 / G) - P / G)) / (1 + G) = Vs / 2 * (1 - 1 / G) - (1 - 1 / G) * P := by
  field_simp
  ring

end TransferCurveAndSquareNoiseMargin
